import Mathlib

/-!
# Direct ring amplitude and correlation energy for a single gap

Keeping only direct rings in the coupled-cluster doubles equation gives B + At + tA + tBt = 0 for the amplitude matrix t, with correlation energy ½ Tr(Bt). Here A = D + K and B = K, where D is the diagonal matrix of orbital energy gaps and K is the positive semidefinite Coulomb matrix. If all gaps equal one value Δ > 0, each eigenvalue κ of K can be treated separately.

In the theorems, x = κ/Δ is the dimensionless coupling, assumed positive, and amp is the ring amplitude belonging to that eigenvalue. The ring equation divided by Δ becomes x + 2(1 + x)·amp + x·amp² = 0, and the eigenvalue contributes x·amp/2 to the correlation energy in units of Δ. The symbol f denotes the closed form (√(1 + 2x) − 1 − x)/2 for this contribution.
-/

open Real

namespace DirectRingAmplitudeAndCorrelationEnergy

/-- For positive coupling x, the amplitude amp = (1 − √(1 + 2x))/(1 + √(1 + 2x)) solves the single-gap ring equation x + 2(1 + x)·amp + x·amp² = 0. -/
theorem amplitude_solves_single_gap_ring_equation (x amp : ℝ) (hx : 0 < x) (eamp : amp = (1 - √(1 + 2 * x)) / (1 + √(1 + 2 * x))) :
    x + 2 * (1 + x) * amp + x * amp ^ 2 = 0 := by
  subst eamp
  grind

/-- For positive coupling x and the amplitude amp = (1 − √(1 + 2x))/(1 + √(1 + 2x)), the correlation energy contribution x·amp/2, in units of the gap, equals f = (√(1 + 2x) − 1 − x)/2. -/
theorem single_gap_ring_energy_closed_form (x amp f : ℝ) (hx : 0 < x) (eamp : amp = (1 - √(1 + 2 * x)) / (1 + √(1 + 2 * x)))
    (ef : f = (√(1 + 2 * x) - 1 - x) / 2) :
    x * amp / 2 = f := by
  subst ef eamp
  grind

end DirectRingAmplitudeAndCorrelationEnergy
